import Mathlib

/-!
# Energy of a ferroelectric film on an elastic substrate

A ferroelectric film with uniform polarisation P along its normal covers an elastic substrate that is free to bend. Elasticity is linear. In the film's energy density, −B0 is the coefficient of P⁴ and C6 that of P⁶.

For a film much thinner than the substrate, d and H are the thicknesses of film and substrate, and Mx and My their biaxial moduli. The in-plane strain of the substrate at the interface is es, and q is the value of es at which the film has no in-plane stress. The substrate's energy per area, already minimised over curvature, is My·H·es²/4. The compliance ratio is rr = 4·Mx·d/(My·H).

For equal moduli and any thickness ratio, f is the film's share of the total thickness, and phi is the elastic energy left after stretching and bending, divided by its rigid-substrate value.
-/

open Real

namespace EnergyOfAFerroelectricFilmOn

/-- When the coefficient of P² is B0²/(4·C6), the energy density equals C6·P² times the square of P² − B0/(2·C6). -/
theorem energy_density_factors_at_equal_energy_coefficient (P B0 C6 : ℝ) (hP : 0 < P) (hB0 : 0 < B0) (hC6 : 0 < C6) :
    B0 ^ 2 / (4 * C6) * P ^ 2 - B0 * P ^ 4 + C6 * P ^ 6 = C6 * P ^ 2 * (P ^ 2 - B0 / (2 * C6)) ^ 2 := by
  field_simp
  ring

/-- The derivative of the elastic energy per area of film and substrate with respect to the interface strain es is zero at es = q·rr/(1 + rr). -/
theorem elastic_energy_stationary_at_interface_strain (H d Mx My q rr : ℝ) (hH : 0 < H) (hd : 0 < d) (hMx : 0 < Mx) (hMy : 0 < My)
    (err : rr = 4 * Mx * d / (My * H)) :
    deriv (fun es ↦ Mx * d * (es - q) ^ 2 + My * H * es ^ 2 / 4) (q * rr / (1 + rr)) = 0 := by
  subst err
  have hder : HasDerivAt (fun es ↦ Mx * d * (es - q) ^ 2 + My * H * es ^ 2 / 4) _ (q * (4 * Mx * d / (My * H)) / (1 + 4 * Mx * d / (My * H))) :=
    ((((hasDerivAt_id' _).sub_const q).fun_pow 2).const_mul (Mx * d)).fun_add ((((hasDerivAt_id' _).fun_pow 2).const_mul (My * H)).div_const 4)
  rw [hder.deriv]
  field_simp
  ring

/-- At the interface strain q·rr/(1 + rr), the elastic energy per area of film and substrate is Mx·d·q²/(1 + rr). -/
theorem elastic_energy_at_stationary_interface_strain (H d Mx My q rr : ℝ) (hH : 0 < H) (hd : 0 < d) (hMx : 0 < Mx) (hMy : 0 < My)
    (err : rr = 4 * Mx * d / (My * H)) :
    Mx * d * (q * rr / (1 + rr) - q) ^ 2 + My * H * (q * rr / (1 + rr)) ^ 2 / 4 = Mx * d * q ^ 2 / (1 + rr) := by
  subst err
  field_simp
  ring

/-- The remaining energy fraction (1 − f)(1 − 3f + 3f²) equals 1 less the part f released by stretching and the part 3f(1 − f)² released by bending. -/
theorem remaining_energy_fraction_eq_one_sub_stretching_sub_bending (f phi : ℝ) (hf : 0 < f) (ephi : phi = (1 - f) * (1 - 3 * f + 3 * f ^ 2)) :
    phi = 1 - f - 3 * f * (1 - f) ^ 2 := by
  subst ephi
  ring

end EnergyOfAFerroelectricFilmOn
